import Mathlib

/-!
# The screening ellipse parameter in the modified embedded-atom method

In the modified embedded-atom method, the screening of a bond ij of length r by a third atom k depends on an ellipse parameter C. Place i at (−r/2, 0), j at (r/2, 0) and k at (x, y), with |x| < r/2, so x is measured along the bond from its midpoint. The ellipse x² + y²/C = r²/4 through k has C = y²/(r²/4 − x²). In terms of the distances r_ik and r_kj from k to the bond's ends, C = (2X₊ − X₋² − 1)/(1 − X₋²), where X± = (r_ik² ± r_kj²)/r². These expressions are taken as given. In a bcc, fcc or diamond crystal, b denotes the ratio of the second-neighbour distance to the first-neighbour distance. For a second-neighbour bond, a common first neighbour of both ends has X₋ = 0 and X₊ = 2/b².
-/

open Real

namespace TheScreeningEllipseParameterInThe

/-- For an atom with x > 0 and x ≠ r/2 at distance r from the end j, so that y² = r² − (r/2 − x)², the expression y²/(r²/4 − x²) for the ellipse parameter equals 1 + r/(r/2 − x). -/
theorem ellipse_parameter_at_one_bond_length_from_end (x r : ℝ) (hx : 0 < x) (hr : 0 < r) (hne : r ^ 2 / 4 - x ^ 2 ≠ 0) (hne1 : r / 2 - x ≠ 0) :
    (r ^ 2 - (r / 2 - x) ^ 2) / (r ^ 2 / 4 - x ^ 2) = 1 + r / (r / 2 - x) := by
  grind

/-- With X₋ = 0 and X₊ = 2/b², the values for a common first neighbour of both ends of a second-neighbour bond, the expression for the ellipse parameter equals 4/b² − 1. -/
theorem ellipse_parameter_of_common_first_neighbour (b : ℝ) (hb : 0 < b) (hne : 1 - 0 ^ 2 ≠ 0) :
    (2 * (2 / b ^ 2) - 0 ^ 2 - 1) / (1 - 0 ^ 2) = 4 / b ^ 2 - 1 := by
  ring

end TheScreeningEllipseParameterInThe
